import Mathlib

/-!
# Capture and emission kernel of a single-step defect in logarithmic time

Independent defects in a pFinFET are neutral when stress begins, and each adds a step to the threshold shift when charged. Assume no emission during stress, no capture during recovery, and single-step capture and emission with time constants τ_c and τ_e. After stress time t_s and recovery time t_r, a defect's mean contribution is its step times the capture probability 1 − exp(−t_s/τ_c) times the probability exp(−t_r/τ_e) of remaining charged. The capture–emission map is minus the mixed derivative of the mean shift with respect to ln t_s and ln t_r, so each time-dependent factor is differentiated once. The real variable u is logarithmic time: u = ln(t_s/τ_c) in the first theorem and u = ln(t_r/τ_e) in the second. The function K(u) = exp(u − exp u) is called the kernel.
-/

open Real

namespace CaptureAndEmissionKernelOfA

/-- The derivative of the single-step capture probability 1 − exp(−exp u) with respect to u = ln(t_s/τ_c) equals the kernel exp(u − exp u). -/
theorem deriv_capture_probability_eq_kernel (u : ℝ) :
    deriv (fun u ↦ 1 - exp (-exp u)) u = exp (u - exp u) := by
  have hder : HasDerivAt (fun u ↦ 1 - exp (-exp u)) _ u :=
    (hasDerivAt_id' _).exp.fun_neg.exp.const_sub 1
  rw [hder.deriv]
  simp only [Real.exp_add, Real.exp_sub, Real.exp_neg]
  field_simp

/-- Minus the derivative of the probability exp(−exp u) of remaining charged, with respect to u = ln(t_r/τ_e), equals the same kernel exp(u − exp u). -/
theorem neg_deriv_remaining_charged_probability_eq_kernel (u : ℝ) :
    -deriv (fun u ↦ exp (-exp u)) u = exp (u - exp u) := by
  have hder : HasDerivAt (fun u ↦ exp (-exp u)) _ u :=
    (hasDerivAt_id' _).exp.fun_neg.exp
  rw [hder.deriv]
  simp only [Real.exp_add, Real.exp_sub, Real.exp_neg]
  field_simp

end CaptureAndEmissionKernelOfA
